import Mathlib

/-!
# A mask lifted off an electrostatic chuck by a particle: slope and shape of the gap

A rigid point-like particle lifts a mask by the height hs off a flat, rigid, frictionless chuck that cannot pull by contact. The mask is an axisymmetric Kirchhoff plate of bending stiffness Ds under uniform downward pressure ps. The lifted disc has radius a, r is the distance from its centre, x = r²/a², and w is the gap.

Force balance with particle force F and zero edge moment gives dw/dr = F·r(2·log(r/a) − 1)/(8π·Ds) + ps·r(2a² − r²)/(16·Ds). Zero edge slope requires F = π·ps·a²/2; slope2 is the resulting dw/dr.

In energy minimisation, a is a trial radius and Hs is the length ps·a⁴/(64·Ds). With w allowed either sign, kt is the optimal scaled curvature d/dx(x·dw/dx), built from the auxiliary functions gx and fx. The corresponding gap at Hs = hs is wfin.
-/

open Real

namespace AMaskLiftedOffAnElectrostatic

/-- Inserting the particle force F = π·ps·a²/2 into the slope from the force balance gives dw/dr = ps·r(a² − r² + 2a²·log(r/a))/(16·Ds). -/
theorem slope_when_particle_carries_half_the_load (r a Ds ps slope2 : ℝ) (hr : 0 < r) (ha : 0 < a) (hDs : 0 < Ds) (hps : 0 < ps)
    (eslope2 : slope2 = ps * r * (a ^ 2 - r ^ 2 + 2 * a ^ 2 * log (r / a)) / (16 * Ds)) :
    π * ps * a ^ 2 / 2 * r * (2 * log (r / a) - 1) / (8 * π * Ds) + ps * r * (2 * a ^ 2 - r ^ 2) / (16 * Ds) = slope2 := by
  subst eslope2
  field_simp
  ring

/-- With gx = 1 + log x and fx = x − 1/2 − gx/4, the combination hs·gx − 4·Hs·fx equals the scaled curvature kt = (hs + Hs)(1 + log x) + 2·Hs·(1 − 2x). -/
theorem trial_curvature_from_auxiliary_functions (hs x Hs gx fx kt : ℝ) (hhs : 0 < hs) (hx : 0 < x) (hHs : 0 < Hs) (egx : gx = 1 + log x)
    (efx : fx = x - 1 / 2 - gx / 4)
    (ekt : kt = (hs + Hs) * (1 + log x) + 2 * Hs * (1 - 2 * x)) :
    hs * gx - 4 * Hs * fx = kt := by
  subst ekt efx egx
  ring

end AMaskLiftedOffAnElectrostatic
